import Mathlib

/-!
# Finite-entanglement scaling of matrix product states: steps toward the exponent κ

A critical chain of central charge cc is approximated by a matrix product state of bond dimension D. A reference state of correlation length ξ is assumed to have Schmidt weights (squared Schmidt coefficients) with Σλⁿ = exp(−b(n−1/n)), where b = (cc/12) ln ξ. The weight at position y is then λ = exp(−b−y²/(4b)); its rank is the modified Bessel function I₀(y). Keeping D weights cuts at Y, where I₀(Y) = D, and discards the weight P; a = Y/(2b)−1. The optimal state is assumed to minimise a model energy error within the window ξP ≤ constant. With r = √(12/cc), the derivation gives, for large D, ξ of order D^κ (ln D)^(r/4), where κ = r²/(2(1+r)), and entanglement entropy (cc/6) ln ξ. The theorems verify algebra and calculus steps of this derivation.
-/

open Real

namespace FiniteEntanglementScalingOfMatrixProduct

/-- For b > 0 and a > 0, with the cut at Y = 2b(1 + a), the exponent −b − Y²/(4b) + Y in the large-D form of the discarded weight equals −ba². -/
theorem discarded_weight_exponent_eq_neg_b_mul_a_sq (b a : ℝ) (hb : 0 < b) (ha : 0 < a) :
    (-b) - (2 * b * (1 + a)) ^ 2 / (4 * b) + 2 * b * (1 + a) = (-b) * a ^ 2 := by
  field_simp
  ring

/-- For b > 0 and fixed position y > 0, the logarithm −b − y²/(4b) of a Schmidt weight has derivative y²/(4b²) − 1 with respect to b. -/
theorem deriv_log_schmidt_weight_wrt_b (b y : ℝ) (hb : 0 < b) (hy : 0 < y) :
    deriv (fun b ↦ (-b) - y ^ 2 / (4 * b)) b = y ^ 2 / (4 * b ^ 2) - 1 := by
  have hder : HasDerivAt (fun b ↦ (-b) - y ^ 2 / (4 * b)) _ b :=
    (hasDerivAt_id' _).fun_neg.fun_sub ((hasDerivAt_const _ (y ^ 2)).fun_div ((hasDerivAt_id' _).const_mul 4) (by positivity))
  rw [hder.deriv]
  ring

/-- For cc > 0 and r = √(12/cc), the correlation-length exponent κ = r²/(2(1 + r)) equals 6/(cc(√(12/cc) + 1)). -/
theorem kappa_in_terms_of_central_charge (cc : ℝ) (hcc : 0 < cc) :
    12 / cc / (2 * (1 + √(12 / cc))) = 6 / (cc * (√(12 / cc) + 1)) := by
  field_simp
  ring

/-- For cc > 0, the coefficient (cc/6)κ of ln D in the entanglement entropy equals 1/(1 + r), where r = √(12/cc) and κ = 6/(cc(r + 1)). -/
theorem entropy_log_coefficient_eq_inv_one_add_r (cc : ℝ) (hcc : 0 < cc) :
    cc / 6 * 6 / (cc * (√(12 / cc) + 1)) = 1 / (1 + √(12 / cc)) := by
  field_simp
  ring

/-- For cc > 0, the coefficient (cc/6)(r/4) of ln ln D in the entanglement entropy equals 1/(2r), where r = √(12/cc). -/
theorem entropy_log_log_coefficient_eq_inv_two_r (cc : ℝ) (hcc : 0 < cc) :
    cc / 6 * √(12 / cc) / 4 = 1 / (2 * √(12 / cc)) := by
  grind

end FiniteEntanglementScalingOfMatrixProduct
